import Mathlib

/-!
# Germanium segregation on growing silicon in the dilute two-state model

Germanium segregates on silicon growing layer by layer, exchanging only between the surface and subsurface layers. Their germanium fractions are yy and xx; the dilute rate equation is first order in them. The upward and downward rates are pu = ν·exp(−b·ea) and pd = ν·exp(−b·(ea+es)), with constant prefactor ν, inverse temperature b = 1/(kT), upward barrier ea and segregation energy es. Each growth period, of fixed length τ, starts with fraction cn in the new surface layer and Yp (the previous surface fraction) beneath; t is the time since then. With z = (pu+pd)τ and the equilibrium subsurface share f = pd/(pu+pd) = 1/(1+exp(b·es)), the segregation ratio is q = (1−f)(1−exp(−z)). For layer thickness th, germanium in a silicon cap decays over the length −th/ln q. The ratio is stationary in temperature where g = z/(exp(z)−1) equals h = es·f/(ea+es·f).
-/

open Real

namespace GermaniumSegregationOnGrowingSiliconIn

/-- The net upward exchange rate pu·xx·(1−yy) − pd·yy·(1−xx) equals the linear part pu·xx − pd·yy minus the second-order term (pu−pd)·xx·yy. -/
theorem net_exchange_rate_splits_into_linear_and_quadratic_terms (pu pd xx yy : ℝ) (hpu : 0 < pu) (hpd : 0 < pd) (hxx : 0 < xx) (hyy : 0 < yy) :
    pu * xx * (1 - yy) - pd * yy * (1 - xx) = pu * xx - pd * yy - (pu - pd) * xx * yy := by
  ring

/-- With M = Yp + cn, the surface fraction y(t) that relaxes exponentially from cn toward pu·M/(pu+pd) at the rate pu+pd satisfies the dilute rate equation dy/dt = pu·M − (pu+pd)·y. -/
theorem exponential_relaxation_solves_dilute_rate_equation (pu pd t Yp cn : ℝ) (hpu : 0 < pu) (hpd : 0 < pd) (ht : 0 < t) (hYp : 0 < Yp)
    (hcn : 0 < cn) :
    deriv (fun t ↦ pu / (pu + pd) * (Yp + cn) + (cn - pu / (pu + pd) * (Yp + cn)) * exp ((-(pu + pd)) * t)) t = pu * (Yp + cn) - (pu + pd) * (pu / (pu + pd) * (Yp + cn) + (cn - pu / (pu + pd) * (Yp + cn)) * exp ((-(pu + pd)) * t)) := by
  have hder : HasDerivAt (fun t ↦ pu / (pu + pd) * (Yp + cn) + (cn - pu / (pu + pd) * (Yp + cn)) * exp ((-(pu + pd)) * t)) _ t :=
    (((hasDerivAt_id' _).const_mul (-(pu + pd))).exp.const_mul (cn - pu / (pu + pd) * (Yp + cn))).const_add (pu / (pu + pd) * (Yp + cn))
  rw [hder.deriv]
  field_simp
  ring

/-- The relaxing surface fraction at time t equals (1−f)(1−E)·Yp + (1 − f(1−E))·cn, where E = exp(−(pu+pd)t) and f = pd/(pu+pd). -/
theorem surface_fraction_linear_in_initial_fractions (pu pd t Yp cn : ℝ) (hpu : 0 < pu) (hpd : 0 < pd) (ht : 0 < t) (hYp : 0 < Yp)
    (hcn : 0 < cn) :
    pu / (pu + pd) * (Yp + cn) + (cn - pu / (pu + pd) * (Yp + cn)) * exp ((-(pu + pd)) * t) = (1 - pd / (pu + pd)) * (1 - exp ((-(pu + pd)) * t)) * Yp + (1 - pd / (pu + pd) * (1 - exp ((-(pu + pd)) * t))) * cn := by
  field_simp
  ring

/-- The derivative of the decay length −th/ln q with respect to the segregation ratio q is th/(q·(ln q)²), for positive q with ln q ≠ 0. -/
theorem decay_length_derivative_in_segregation_ratio (th q : ℝ) (hth : 0 < th) (hq : 0 < q) (hne : log q ≠ 0) (hne1 : q * (log q) ^ 2 ≠ 0) :
    deriv (fun q ↦ (-th) / log q) q = th / (q * (log q) ^ 2) := by
  have hder : HasDerivAt (fun q ↦ (-th) / log q) _ q :=
    (hasDerivAt_const _ (-th)).fun_div ((hasDerivAt_id' _).log (by positivity)) hne
  rw [hder.deriv]
  ring

/-- The equilibrium subsurface share f = 1/(1+exp(b·es)) has the derivative −es·f·(1−f) with respect to the inverse temperature b. -/
theorem subsurface_share_derivative_in_inverse_temperature (b es : ℝ) (hb : 0 < b) (hes : 0 < es) :
    deriv (fun b ↦ 1 / (1 + exp (b * es))) b = (-es) / (1 + exp (b * es)) * (1 - 1 / (1 + exp (b * es))) := by
  have hder : HasDerivAt (fun b ↦ 1 / (1 + exp (b * es))) _ b :=
    (hasDerivAt_const _ 1).fun_div (((hasDerivAt_id' _).mul_const es).exp.const_add 1) (by positivity)
  rw [hder.deriv]
  field_simp
  ring

/-- For g = z/(exp(z)−1), where z > 0 is the period in units of the relaxation time, z times the derivative of ln g with respect to z equals −(z + g − 1). -/
theorem log_derivative_of_kinetic_side_of_peak_condition (z : ℝ) (hz : 0 < z) (hne : exp z - 1 ≠ 0) :
    z * deriv (fun z ↦ log (z / (exp z - 1))) z = -(z + z / (exp z - 1) - 1) := by
  have hder : HasDerivAt (fun z ↦ log (z / (exp z - 1))) _ z :=
    ((hasDerivAt_id' _).fun_div ((hasDerivAt_id' _).exp.sub_const 1) hne).log (by positivity)
  rw [hder.deriv]
  field_simp
  ring

/-- For h = es·f/(ea+es·f) with f = 1/(1+exp(b·es)), the derivative of ln h with respect to the inverse temperature b is −ea·es·(1−f)/(ea+es·f). -/
theorem log_derivative_of_energy_side_of_peak_condition (b ea es : ℝ) (hb : 0 < b) (hea : 0 < ea) (hes : 0 < es) :
    deriv (fun b ↦ log (es / (1 + exp (b * es)) / (ea + es / (1 + exp (b * es))))) b = (-ea) * es * (1 - 1 / (1 + exp (b * es))) / (ea + es / (1 + exp (b * es))) := by
  have hder : HasDerivAt (fun b ↦ log (es / (1 + exp (b * es)) / (ea + es / (1 + exp (b * es))))) _ b :=
    (((hasDerivAt_const _ es).fun_div (((hasDerivAt_id' _).mul_const es).exp.const_add 1) (by positivity)).fun_div (((hasDerivAt_const _ es).fun_div (((hasDerivAt_id' _).mul_const es).exp.const_add 1) (by positivity)).const_add ea) (by positivity)).log (by positivity)
  rw [hder.deriv]
  field_simp
  ring

end GermaniumSegregationOnGrowingSiliconIn
